import Mathlib

/-!
# Two-level source function with photon escape

Ions with a lower level 1 and an upper level 2 (weights g₁, g₂; populations n₁, n₂) form a uniform sphere of plasma with no light coming in. Maxwellian electrons at temperature T excite and de-excite them, the populations are steady, and line emission and absorption share one profile. The rate balance is taken at the centre.

S is the line source function and B the Planck value at T. Both pe and pp are the escape probability: the profile-averaged probability that a line photon emitted at the centre reaches the edge unabsorbed. Further, xx = hν₀/kT with the line photon energy hν₀, aa is the spontaneous decay rate A₂₁, cc is the collisional de-excitation rate C₂₁ per upper ion, yp = g₁n₂/(g₂n₁), and ee = cc(1 − e^(−xx))/(aa + cc(1 − e^(−xx))) is the photon destruction probability.
-/

open Real

namespace TwoLevelSourceFunctionWithPhoton

/-- For S/B = ee/(ee + (1 − ee)·pe), the relative shortfall 1 − S/B of the source function from the Planck value equals pe/(r + pe), where r = ee/(1 − ee). -/
theorem source_function_shortfall_from_planck (ee pe : ℝ) (hee : 0 < ee) (hpe : 0 < pe) (hne : ee + (1 - ee) * pe ≠ 0)
    (hne1 : ee / (1 - ee) + pe ≠ 0) (hne2 : 1 - ee ≠ 0) :
    1 - ee / (ee + (1 - ee) * pe) = pe / (ee / (1 - ee) + pe) := by
  field_simp
  ring

/-- If the weighted population ratio is yp = cc·e^(−xx)/(cc + aa·pp), the net rate of collisional excitation equals the net rate of photon loss. Both rates are given per volume and divided by n₁g₂/g₁. -/
theorem net_collisional_excitation_eq_net_photon_loss (xx aa cc pp yp : ℝ) (hxx : 0 < xx) (haa : 0 < aa) (hcc : 0 < cc) (hpp : 0 < pp)
    (eyp : yp = cc * exp (-xx) / (cc + aa * pp)) :
    cc * exp (-xx) - yp * cc = yp * aa * pp := by
  subst eyp
  field_simp
  ring

end TwoLevelSourceFunctionWithPhoton
